import Mathlib

/-!
# Thermodynamics of the photon gas and of its mixture with an ideal gas

Thermal radiation in a cube of volume Vs is in equilibrium at temperature Ts. The cube is large compared with the thermal length, the photon number is unconstrained, and zero-point energy is omitted. The modes are plane waves with periodic boundary conditions, two polarisations and angular frequency w; cs is the speed of light.

The Helmholtz free energy Ffun = −As·Vs·Ts⁴/3 is taken as given, where As = π²k_B⁴/(15ħ³cs³) is the radiation constant. Sfun = 4·As·Vs·Ts³/3 is the entropy, Pfun = As·Ts⁴/3 the radiation pressure and Ufun = As·Vs·Ts⁴ the internal energy.

For the mixture, a fixed number of particles of a classical monatomic ideal gas is added at the same temperature, without interaction energy. Then nu is the particle number times the Boltzmann constant k_B, pg = nu·Ts/Vs is the particles' partial pressure, and Pt is the total pressure.
-/

open Real

namespace ThermodynamicsOfThePhotonGasAnd

/-- The number of modes with angular frequency below w, 2·(4π/3)·(w/cs)³·Vs/(2π)³, has the derivative Vs·w²/(π²·cs³) with respect to w. This is the density of modes. -/
theorem mode_count_deriv_eq_density_of_modes (w cs Vs : ℝ) (hw : 0 < w) (hcs : 0 < cs) (hVs : 0 < Vs) :
    deriv (fun w ↦ 2 * (4 * π / 3) * (w / cs) ^ 3 * Vs / (2 * π) ^ 3) w = Vs * w ^ 2 / (π ^ 2 * cs ^ 3) := by
  have hder : HasDerivAt (fun w ↦ 2 * (4 * π / 3) * (w / cs) ^ 3 * Vs / (2 * π) ^ 3) _ w :=
    (((((hasDerivAt_id' _).div_const cs).fun_pow 3).const_mul (2 * (4 * π / 3))).mul_const Vs).div_const ((2 * π) ^ 3)
  rw [hder.deriv]
  grind

/-- Minus the temperature derivative of the free energy at fixed volume is the entropy 4·As·Vs·Ts³/3. -/
theorem neg_temperature_deriv_free_energy_eq_entropy (Ts Vs As Sfun : ℝ) (hTs : 0 < Ts) (hVs : 0 < Vs) (hAs : 0 < As)
    (eSfun : Sfun = 4 * As * Vs * Ts ^ 3 / 3) :
    -deriv (fun Ts ↦ (-As) * Vs * Ts ^ 4 / 3) Ts = Sfun := by
  subst eSfun
  have hder : HasDerivAt (fun Ts ↦ (-As) * Vs * Ts ^ 4 / 3) _ Ts :=
    (((hasDerivAt_id' _).fun_pow 4).const_mul ((-As) * Vs)).div_const 3
  rw [hder.deriv]
  ring

/-- Minus the volume derivative of the free energy at fixed temperature is the radiation pressure As·Ts⁴/3. -/
theorem neg_volume_deriv_free_energy_eq_pressure (Ts Vs As Pfun : ℝ) (hTs : 0 < Ts) (hVs : 0 < Vs) (hAs : 0 < As)
    (ePfun : Pfun = As * Ts ^ 4 / 3) :
    -deriv (fun Vs ↦ (-As) * Vs * Ts ^ 4 / 3) Vs = Pfun := by
  subst ePfun
  have hder : HasDerivAt (fun Vs ↦ (-As) * Vs * Ts ^ 4 / 3) _ Vs :=
    (((hasDerivAt_id' _).const_mul (-As)).mul_const (Ts ^ 4)).div_const 3
  rw [hder.deriv]
  ring

/-- The free energy minus Ts times its temperature derivative at fixed volume is the internal energy As·Vs·Ts⁴. -/
theorem internal_energy_from_free_energy (Ts Vs As Ffun Ufun : ℝ) (hTs : 0 < Ts) (hVs : 0 < Vs) (hAs : 0 < As)
    (eFfun : Ffun = (-As) * Vs * Ts ^ 4 / 3) (eUfun : Ufun = As * Vs * Ts ^ 4) :
    Ffun - Ts * deriv (fun Ts ↦ (-As) * Vs * Ts ^ 4 / 3) Ts = Ufun := by
  subst eUfun eFfun
  have hder : HasDerivAt (fun Ts ↦ (-As) * Vs * Ts ^ 4 / 3) _ Ts :=
    (((hasDerivAt_id' _).fun_pow 4).const_mul ((-As) * Vs)).div_const 3
  rw [hder.deriv]
  ring

/-- The entropy, taken as minus the temperature derivative of the free energy at fixed volume, equals 4·Ufun/(3·Ts). -/
theorem entropy_eq_four_thirds_energy_div_temperature (Ts Vs As Ufun : ℝ) (hTs : 0 < Ts) (hVs : 0 < Vs) (hAs : 0 < As)
    (eUfun : Ufun = As * Vs * Ts ^ 4) :
    -deriv (fun Ts ↦ (-As) * Vs * Ts ^ 4 / 3) Ts = 4 * Ufun / (3 * Ts) := by
  subst eUfun
  have hder : HasDerivAt (fun Ts ↦ (-As) * Vs * Ts ^ 4 / 3) _ Ts :=
    (((hasDerivAt_id' _).fun_pow 4).const_mul ((-As) * Vs)).div_const 3
  rw [hder.deriv]
  field_simp
  ring

/-- The volume times the volume derivative of the free energy at fixed temperature equals the free energy itself. -/
theorem volume_mul_volume_deriv_free_energy_eq_free_energy (Ts Vs As Ffun : ℝ) (hTs : 0 < Ts) (hVs : 0 < Vs) (hAs : 0 < As)
    (eFfun : Ffun = (-As) * Vs * Ts ^ 4 / 3) :
    Vs * deriv (fun Vs ↦ (-As) * Vs * Ts ^ 4 / 3) Vs = Ffun := by
  subst eFfun
  have hder : HasDerivAt (fun Vs ↦ (-As) * Vs * Ts ^ 4 / 3) _ Vs :=
    (((hasDerivAt_id' _).const_mul (-As)).mul_const (Ts ^ 4)).div_const 3
  rw [hder.deriv]
  ring

/-- The heat capacity at constant volume, the temperature derivative of the internal energy, is 4·As·Vs·Ts³. -/
theorem heat_capacity_at_constant_volume (Ts Vs As : ℝ) (hTs : 0 < Ts) (hVs : 0 < Vs) (hAs : 0 < As) :
    deriv (fun Ts ↦ As * Vs * Ts ^ 4) Ts = 4 * As * Vs * Ts ^ 3 := by
  have hder : HasDerivAt (fun Ts ↦ As * Vs * Ts ^ 4) _ Ts :=
    ((hasDerivAt_id' _).fun_pow 4).const_mul (As * Vs)
  rw [hder.deriv]
  ring

/-- The heat capacity at constant volume, taken as Ts times the temperature derivative of the entropy, is three times the entropy. -/
theorem heat_capacity_eq_three_mul_entropy (Ts Vs As Sfun : ℝ) (hTs : 0 < Ts) (hVs : 0 < Vs) (hAs : 0 < As)
    (eSfun : Sfun = 4 * As * Vs * Ts ^ 3 / 3) :
    Ts * deriv (fun Ts ↦ 4 * As * Vs * Ts ^ 3 / 3) Ts = 3 * Sfun := by
  subst eSfun
  have hder : HasDerivAt (fun Ts ↦ 4 * As * Vs * Ts ^ 3 / 3) _ Ts :=
    (((hasDerivAt_id' _).fun_pow 3).const_mul (4 * As * Vs)).div_const 3
  rw [hder.deriv]
  ring

/-- The enthalpy Ufun + Pfun·Vs of the photon gas equals the temperature times the entropy. -/
theorem enthalpy_eq_temperature_mul_entropy (Ts Vs As Pfun Sfun Ufun : ℝ) (hTs : 0 < Ts) (hVs : 0 < Vs) (hAs : 0 < As)
    (ePfun : Pfun = As * Ts ^ 4 / 3) (eSfun : Sfun = 4 * As * Vs * Ts ^ 3 / 3)
    (eUfun : Ufun = As * Vs * Ts ^ 4) :
    Ufun + Pfun * Vs = Ts * Sfun := by
  subst eUfun eSfun ePfun
  ring

/-- Ts times the volume derivative of the entropy at fixed temperature, the heat received per unit volume of reversible isothermal expansion, is four times the radiation pressure. -/
theorem isothermal_heat_per_volume_eq_four_mul_pressure (Ts Vs As Pfun : ℝ) (hTs : 0 < Ts) (hVs : 0 < Vs) (hAs : 0 < As)
    (ePfun : Pfun = As * Ts ^ 4 / 3) :
    Ts * deriv (fun Vs ↦ 4 * As * Vs * Ts ^ 3 / 3) Vs = 4 * Pfun := by
  subst ePfun
  have hder : HasDerivAt (fun Vs ↦ 4 * As * Vs * Ts ^ 3 / 3) _ Vs :=
    (((hasDerivAt_id' _).const_mul (4 * As)).mul_const (Ts ^ 3)).div_const 3
  rw [hder.deriv]
  ring

/-- Write the volume of the mixture as nu·Ts/(Pt − As·Ts⁴/3). At Pt = Pfun + pg, the isothermal compressibility, minus the derivative of this volume with respect to Pt divided by the volume, is 1/pg. -/
theorem mixture_isothermal_compressibility_eq_inv_particle_pressure (Ts As nu pg Pfun : ℝ) (hTs : 0 < Ts) (hAs : 0 < As) (hnu : 0 < nu) (hpg : 0 < pg)
    (hne : nu * Ts / (Pfun + pg - As * Ts ^ 4 / 3) ≠ 0)
    (hne1 : Pfun + pg - As * Ts ^ 4 / 3 ≠ 0) (ePfun : Pfun = As * Ts ^ 4 / 3) :
    (-deriv (fun Pt ↦ nu * Ts / (Pt - As * Ts ^ 4 / 3)) (Pfun + pg)) / (nu * Ts / (Pfun + pg - As * Ts ^ 4 / 3)) = 1 / pg := by
  subst ePfun
  have hder : HasDerivAt (fun Pt ↦ nu * Ts / (Pt - As * Ts ^ 4 / 3)) _ (As * Ts ^ 4 / 3 + pg) :=
    (hasDerivAt_const _ (nu * Ts)).fun_div ((hasDerivAt_id' _).sub_const (As * Ts ^ 4 / 3)) (by positivity)
  rw [hder.deriv]
  field_simp
  ring

/-- The mixture's heat capacity at constant pressure, written as its heat capacity at constant volume (Vs/Ts)·(12·Pfun + 3·pg/2) plus the term Vs·(4·Pfun + pg)²/(Ts·pg), expands to (Vs/Ts)·(16·Pfun²/pg + 20·Pfun + 5·pg/2). -/
theorem mixture_isobaric_heat_capacity_expanded (Ts Vs As pg Pfun : ℝ) (hTs : 0 < Ts) (hVs : 0 < Vs) (hAs : 0 < As) (hpg : 0 < pg)
    (ePfun : Pfun = As * Ts ^ 4 / 3) :
    Vs / Ts * (12 * Pfun + 3 * pg / 2) + Vs * (4 * Pfun + pg) ^ 2 / (Ts * pg) = Vs / Ts * (16 * Pfun ^ 2 / pg + 20 * Pfun + 5 * pg / 2) := by
  subst ePfun
  field_simp
  ring

end ThermodynamicsOfThePhotonGasAnd
